import Mathlib

/-!
# Stop-layer loss under nonuniform film thickness and etch rate

A film on a stop layer is etched straight down, independently at each point of a wafer and at rates constant in time. The film thickness at a point is h0·(1 + u), where h0 is the nominal thickness. Film and stop layer etch there at their nominal rates times the same factor 1 + v. The selectivity sel is the film rate divided by the stop-layer rate at the same point, and is uniform over the wafer. The tolerances dl and ep, both below 1, bound the relative deviations: −dl ≤ u ≤ dl and −ep ≤ v ≤ ep. All points start together and are etched until the thickest, slowest point (u = dl, v = −ep) clears. The stop layer, thicker than its loss, is attacked once the film above it is gone. The depth it loses is (h0/sel)·[(1 + dl)(1 + v)/(1 − ep) − (1 + u)].
-/

open Real

namespace StopLayerLossUnderNonuniformFilm

/-- For positive u and v, the derivative of the stop-layer loss with respect to the rate deviation v is h0·(1 + dl)/(sel·(1 − ep)). -/
theorem deriv_stop_loss_wrt_rate_deviation (h0 sel u v dl ep : ℝ) (hh0 : 0 < h0) (hsel : 0 < sel) (hu : 0 < u) (hv : 0 < v)
    (hdl : 0 < dl) (hep : 0 < ep) (hne : 1 - ep ≠ 0) (hne1 : sel * (1 - ep) ≠ 0) :
    deriv (fun v ↦ h0 / sel * ((1 + dl) * (1 + v) / (1 - ep) - (1 + u))) v = h0 * (1 + dl) / (sel * (1 - ep)) := by
  have hder : HasDerivAt (fun v ↦ h0 / sel * ((1 + dl) * (1 + v) / (1 - ep) - (1 + u))) _ v :=
    (((((hasDerivAt_id' _).const_add 1).const_mul (1 + dl)).div_const (1 - ep)).sub_const (1 + u)).const_mul (h0 / sel)
  rw [hder.deriv]
  field_simp

/-- For positive u and v, the derivative of the stop-layer loss with respect to the thickness deviation u is −h0/sel. -/
theorem deriv_stop_loss_wrt_thickness_deviation (h0 sel u v dl ep : ℝ) (hh0 : 0 < h0) (hsel : 0 < sel) (hu : 0 < u) (hv : 0 < v)
    (hdl : 0 < dl) (hep : 0 < ep) (hne : 1 - ep ≠ 0) :
    deriv (fun u ↦ h0 / sel * ((1 + dl) * (1 + v) / (1 - ep) - (1 + u))) u = (-h0) / sel := by
  have hder : HasDerivAt (fun u ↦ h0 / sel * ((1 + dl) * (1 + v) / (1 - ep) - (1 + u))) _ u :=
    (((hasDerivAt_id' _).const_add 1).const_sub ((1 + dl) * (1 + v) / (1 - ep))).const_mul (h0 / sel)
  rw [hder.deriv]
  ring

/-- Where the film is thinnest and the etch fastest (u = −dl, v = ep), the stop-layer loss equals 2·h0·(dl + ep)/(sel·(1 − ep)). -/
theorem stop_loss_at_thin_fast_point (h0 sel dl ep : ℝ) (hh0 : 0 < h0) (hsel : 0 < sel) (hdl : 0 < dl) (hep : 0 < ep)
    (hne : 1 - ep ≠ 0) (hne1 : sel * (1 - ep) ≠ 0) :
    h0 / sel * ((1 + dl) * (1 + ep) / (1 - ep) - (1 + (-dl))) = 2 * h0 * (dl + ep) / (sel * (1 - ep)) := by
  field_simp
  ring

/-- At a point with nominal thickness and nominal rates (u = v = 0), the stop-layer loss equals h0·(dl + ep)/(sel·(1 − ep)). -/
theorem stop_loss_at_nominal_point (h0 sel dl ep : ℝ) (hh0 : 0 < h0) (hsel : 0 < sel) (hdl : 0 < dl) (hep : 0 < ep)
    (hne : 1 - ep ≠ 0) (hne1 : sel * (1 - ep) ≠ 0) :
    h0 / sel * ((1 + dl) * (1 + 0) / (1 - ep) - (1 + 0)) = h0 * (dl + ep) / (sel * (1 - ep)) := by
  field_simp
  ring

/-- Where the film is thickest and the etch slowest (u = dl, v = −ep), the stop-layer loss is zero. -/
theorem stop_loss_at_thick_slow_point_eq_zero (h0 sel dl ep : ℝ) (hh0 : 0 < h0) (hsel : 0 < sel) (hdl : 0 < dl) (hep : 0 < ep)
    (hne : 1 - ep ≠ 0) :
    h0 / sel * ((1 + dl) * (1 + (-ep)) / (1 - ep) - (1 + dl)) = 0 := by
  field_simp
  ring

end StopLayerLossUnderNonuniformFilm
